import Mathlib

/-!
# Re-evaporation and the harmonic flux law for II-VI crystal growth

A II-VI crystal such as CdSe(001) grows from two constant beams. Each of n sites per unit area tops a column of alternating Cd and Se. Atoms stick, with constant probability, only on the opposite termination; top atoms re-evaporate independently.

a and b are the Cd and Se atom fluxes times their sticking probabilities; p and q are the evaporation fluxes from fully Cd- and fully Se-terminated faces; x is the Cd-terminated fraction; t is time. Then n·dx/dt is the net Cd rate a(1−x)−px minus the net Se rate bx−q(1−x). The steady growth rate is R = (ab−pq)/(a+b+p+q); without evaporation it is R₀ = ab/(a+b), the harmonic law. u and v stand for ε = (p+q)/(a+b) and η = pq/(ab). w is the transient's amplitude in the relaxation theorem, and elsewhere the differentiation variable, a factor scaling both p and q.
-/

open Real

namespace ReEvaporationAndTheHarmonicFlux

/-- With x₀ = a/(a+b), the steady Cd-terminated fraction without evaporation, (a+b)·x₀(1−x₀) equals the harmonic rate ab/(a+b). -/
theorem harmonic_rate_in_terms_of_coverage (a b : ℝ) (ha : 0 < a) (hb : 0 < b) :
    (a + b) * (a / (a + b)) * (1 - a / (a + b)) = a * b / (a + b) := by
  field_simp
  ring

/-- The net Cd incorporation rate minus the net Se incorporation rate equals (a+q) − (a+b+p+q)x. -/
theorem net_rate_difference_linear_in_coverage (a b p q x : ℝ) (ha : 0 < a) (hb : 0 < b) (hp : 0 < p) (hq : 0 < q) :
    a * (1 - x) - p * x - b * x + q * (1 - x) = a + q - (a + b + p + q) * x := by
  ring

/-- A Cd-terminated fraction equal to (a+q)/(a+b+p+q) plus a transient of positive amplitude w, decaying exponentially with time constant n/(a+b+p+q), satisfies n·dx/dt = (a+q) − (a+b+p+q)x. -/
theorem exponential_relaxation_solves_coverage_equation (a b p q n t w : ℝ) (ha : 0 < a) (hb : 0 < b) (hp : 0 < p) (hq : 0 < q) (hn : 0 < n)
    (ht : 0 < t) (hw : 0 < w) :
    n * deriv (fun t ↦ (a + q) / (a + b + p + q) + w * exp ((-(a + b + p + q)) * t / n)) t = a + q - (a + b + p + q) * ((a + q) / (a + b + p + q) + w * exp ((-(a + b + p + q)) * t / n)) := by
  have hder : HasDerivAt (fun t ↦ (a + q) / (a + b + p + q) + w * exp ((-(a + b + p + q)) * t / n)) _ t :=
    ((((hasDerivAt_id' _).const_mul (-(a + b + p + q))).div_const n).exp.const_mul w).const_add ((a + q) / (a + b + p + q))
  rw [hder.deriv]
  field_simp
  ring

/-- The fractional deficit 1 − R/R₀ of the growth rate relative to the harmonic law equals (ε+η)/(1+ε). -/
theorem fractional_growth_deficit (a b p q : ℝ) (ha : 0 < a) (hb : 0 < b) (hp : 0 < p) (hq : 0 < q) :
    1 - (a * b - p * q) / (a + b + p + q) / (a * b / (a + b)) = ((p + q) / (a + b) + p * q / (a * b)) / (1 + (p + q) / (a + b)) := by
  field_simp
  ring

/-- With both evaporation fluxes scaled by w, the derivative of the steady growth rate with respect to w at w = 0 is −R₀ε. -/
theorem first_order_correction_to_growth_rate (a b p q : ℝ) (ha : 0 < a) (hb : 0 < b) (hp : 0 < p) (hq : 0 < q)
    (hne : a + b + 0 * (p + q) ≠ 0) :
    deriv (fun w ↦ (a * b - w ^ 2 * p * q) / (a + b + w * (p + q))) 0 = (-a) * b / (a + b) * (p + q) / (a + b) := by
  have hder : HasDerivAt (fun w ↦ (a * b - w ^ 2 * p * q) / (a + b + w * (p + q))) _ 0 :=
    (((((hasDerivAt_id' _).fun_pow 2).mul_const p).mul_const q).const_sub (a * b)).fun_div (((hasDerivAt_id' _).mul_const (p + q)).const_add (a + b)) (by positivity)
  rw [hder.deriv]
  field_simp
  ring

/-- The steady Cd-terminated fraction with evaporation, (a+q)/(a+b+p+q), minus its value a/(a+b) without evaporation equals (bq−ap)/((a+b)(a+b+p+q)). -/
theorem coverage_shift_from_evaporation (a b p q : ℝ) (ha : 0 < a) (hb : 0 < b) (hp : 0 < p) (hq : 0 < q) :
    (a + q) / (a + b + p + q) - a / (a + b) = (b * q - a * p) / ((a + b) * (a + b + p + q)) := by
  field_simp
  ring

/-- For a = b+p−q, the steady Cd-terminated fraction (a+q)/(a+b+p+q) equals 1/2. -/
theorem half_coverage_when_flux_difference_matches_evaporation_difference (b p q : ℝ) (hb : 0 < b) (hp : 0 < p) (hq : 0 < q) (hne : b + p - q + b + p + q ≠ 0) :
    (b + p - q + q) / (b + p - q + b + p + q) = 1 / 2 := by
  field_simp
  ring

/-- The full deficit (ε+η)/(1+ε) minus its first-order value ε equals (η−ε²)/(1+ε). -/
theorem deficit_missed_by_first_order (u v : ℝ) (hu : 0 < u) (hv : 0 < v) :
    (u + v) / (1 + u) - u = (v - u ^ 2) / (1 + u) := by
  field_simp
  ring

/-- The quantity (p+q)²/(4ab), used to bound the error of the first-order deficit, equals ε·(p+q)/(4R₀). -/
theorem error_bound_in_terms_of_harmonic_rate (a b p q : ℝ) (ha : 0 < a) (hb : 0 < b) (hp : 0 < p) (hq : 0 < q) :
    (p + q) ^ 2 / (4 * a * b) = (p + q) / (a + b) * (p + q) / (4 * a * b / (a + b)) := by
  field_simp

/-- The quantity (p+q)²/(4ab) minus η equals (p−q)²/(4ab). -/
theorem error_bound_minus_eta (a b p q : ℝ) (ha : 0 < a) (hb : 0 < b) (hp : 0 < p) (hq : 0 < q) :
    (p + q) ^ 2 / (4 * a * b) - p * q / (a * b) = (p - q) ^ 2 / (4 * a * b) := by
  ring

/-- The quantity (p+q)²/(4ab) minus ε² equals (p+q)²(a−b)²/(4ab(a+b)²). -/
theorem error_bound_minus_epsilon_squared (a b p q : ℝ) (ha : 0 < a) (hb : 0 < b) (hp : 0 < p) (hq : 0 < q) :
    (p + q) ^ 2 / (4 * a * b) - ((p + q) / (a + b)) ^ 2 = (p + q) ^ 2 * (a - b) ^ 2 / (4 * a * b * (a + b) ^ 2) := by
  field_simp
  ring

/-- With both evaporation fluxes scaled by w, the derivative of the reciprocal steady growth rate 1/R with respect to w at w = 0 is (p+q)/(ab). -/
theorem first_order_correction_to_reciprocal_growth_rate (a b p q : ℝ) (ha : 0 < a) (hb : 0 < b) (hp : 0 < p) (hq : 0 < q)
    (hne : a * b - 0 ^ 2 * p * q ≠ 0) :
    deriv (fun w ↦ (a + b + w * (p + q)) / (a * b - w ^ 2 * p * q)) 0 = (p + q) / (a * b) := by
  have hder : HasDerivAt (fun w ↦ (a + b + w * (p + q)) / (a * b - w ^ 2 * p * q)) _ 0 :=
    (((hasDerivAt_id' _).mul_const (p + q)).const_add (a + b)).fun_div (((((hasDerivAt_id' _).fun_pow 2).mul_const p).mul_const q).const_sub (a * b)) (by positivity)
  rw [hder.deriv]
  field_simp
  ring

end ReEvaporationAndTheHarmonicFlux
